import Mathlib

/-!
# Thermodynamic factor and tracer flux in a binary substitutional alloy

A binary substitutional crystal, such as Si–Ge, has uniform temperature and a constant number cc of atoms per volume; kT is the thermal energy. Each kind of atom, isotopes counted separately, responds linearly to its own chemical potential gradient alone.

Species 1 has atom fraction x. In a regular solution with constant interaction energy Om, its activity coefficient γ₁ obeys ln γ₁ = Om(1 − x)²/kT. Ph is the thermodynamic factor, 1 + d ln γ₁/d ln x.

In a chemically uniform alloy, labelled isotopes of species 1 form a fraction y of all atoms, with gradient yp = ∂y/∂z along the coordinate z. Isotopes mix ideally, so the labelled atoms have chemical potential kT ln y plus a constant. Their mobility Mob is the drift velocity per unit force, and their flux is −cc·y·Mob times their chemical potential gradient.
-/

open Real

namespace ThermodynamicFactorAndTracerFluxIn

/-- For a regular solution with ln γ₁ = Om(1 − x)²/kT and positive x, kT and Om, the thermodynamic factor 1 + x·d(ln γ₁)/dx equals Ph = 1 − 2·Om·x(1 − x)/kT. -/
theorem regular_solution_thermodynamic_factor (x kT Om Ph : ℝ) (hx : 0 < x) (hkT : 0 < kT) (hOm : 0 < Om)
    (ePh : Ph = 1 - 2 * Om * x * (1 - x) / kT) :
    1 + x * deriv (fun x ↦ Om * (1 - x) ^ 2 / kT) x = Ph := by
  subst ePh
  have hder : HasDerivAt (fun x ↦ Om * (1 - x) ^ 2 / kT) _ x :=
    ((((hasDerivAt_id' _).const_sub 1).fun_pow 2).const_mul Om).div_const kT
  rw [hder.deriv]
  ring

/-- For positive kT, cc, y, yp and Mob, the flux of labelled atoms, −cc·y·Mob·(d(kT ln y)/dy)·yp, equals −cc·kT·Mob·yp. This has the form of Fick's law with coefficient kT·Mob. -/
theorem tracer_flux_proportional_to_label_gradient (kT cc y yp Mob : ℝ) (hkT : 0 < kT) (hcc : 0 < cc) (hy : 0 < y) (hyp : 0 < yp)
    (hMob : 0 < Mob) :
    (-cc) * y * Mob * deriv (fun y ↦ kT * log y) y * yp = (-cc) * kT * Mob * yp := by
  have hder : HasDerivAt (fun y ↦ kT * log y) _ y :=
    ((hasDerivAt_id' _).log (by positivity)).const_mul kT
  rw [hder.deriv]
  field_simp

end ThermodynamicFactorAndTracerFluxIn
